import Mathlib

/-!
# Solute accumulation behind a film with grain-boundary diffusion

A solute crosses a film along straight grain boundaries and collects in a uniform layer on the exit face, which loses none of it. The grains take up and transmit no solute. The flow through the boundaries is treated as quasi-steady, and boundaries and layer are empty at time zero.

Ls is the film thickness, hs the thickness of the exit layer, fs the fraction of the film's cross-section occupied by boundaries, and Ds the diffusivity in them. cs is the fixed solute concentration in the boundaries at the entry face. Ks is the constant equilibrium ratio of the layer's concentration to the boundary concentration at the exit face. taus = Ks·hs·Ls/(fs·Ds) is the time constant of filling, and csol = Ks·cs·(1 − exp(−t/taus)) is the layer's concentration at time t.
-/

open Real

namespace SoluteAccumulationBehindAFilmWith

/-- The exponential accumulation law satisfies the solute balance of the exit layer: the layer's content per film area grows at a rate equal to the quasi-steady flux through the boundaries. -/
theorem exponential_accumulation_satisfies_layer_balance (t Ks hs Ls fs Ds cs taus csol : ℝ) (ht : 0 < t) (hKs : 0 < Ks) (hhs : 0 < hs)
    (hLs : 0 < Ls) (hfs : 0 < fs) (hDs : 0 < Ds) (hcs : 0 < cs)
    (etaus : taus = Ks * hs * Ls / (fs * Ds))
    (ecsol : csol = Ks * cs * (1 - exp ((-t) / taus))) :
    hs * deriv (fun t ↦ Ks * cs * (1 - exp ((-t) / (Ks * hs * Ls / (fs * Ds))))) t = fs * Ds * (cs - csol / Ks) / Ls := by
  subst ecsol etaus
  have hder : HasDerivAt (fun t ↦ Ks * cs * (1 - exp ((-t) / (Ks * hs * Ls / (fs * Ds))))) _ t :=
    (((hasDerivAt_id' _).fun_neg.div_const (Ks * hs * Ls / (fs * Ds))).exp.const_sub 1).const_mul (Ks * cs)
  rw [hder.deriv]
  field_simp
  ring

/-- The diffusion time Ls²/Ds of the boundaries, divided by the time constant of filling, equals the boundaries' capacity fs·Ls divided by the exit layer's capacity Ks·hs, both per film area and per unit of boundary concentration. -/
theorem diffusion_time_over_time_constant_eq_capacity_ratio (Ks hs Ls fs Ds taus : ℝ) (hKs : 0 < Ks) (hhs : 0 < hs) (hLs : 0 < Ls) (hfs : 0 < fs)
    (hDs : 0 < Ds) (etaus : taus = Ks * hs * Ls / (fs * Ds)) :
    Ls ^ 2 / (Ds * taus) = fs * Ls / (Ks * hs) := by
  subst etaus
  field_simp

end SoluteAccumulationBehindAFilmWith
